import Mathlib

/-!
# Ideal-gas energy density and continuity of the direct correlation function in the one-component plasma

Classical particles have number density n and inverse temperature b = 1/(k_B T). With units making the thermal wavelength √b, the ideal gas has n(ln(n(√b)³) − 1) as b times its free-energy density.

The second theorem concerns ions with pair potential q²/r in a uniform neutralising background, in the soft mean spherical approximation: the pair distribution vanishes for r < σ, and the direct correlation function is −bq²/r for r > σ. Here et = πnσ³/6 is the packing fraction, xi = √(12·et·(2 + et)), and yf = κσ with κ² = 4πbnq², so bq²/σ = yf²/(24·et). The potential energy per ion in units of k_B T is uf. For x = r/σ < 1 the direct correlation function is c0f + c2f·x² + c3f·x³ + c5f·x⁵. The Palmer–Weeks expressions for yf, uf, c2f, c3f and c5f are taken as given.
-/

open Real

namespace IdealGasEnergyDensityAndContinuity

/-- For positive b and n, the derivative of the ideal-gas expression n(ln(n(√b)³) − 1) with respect to b at fixed n is 3n/(2b), the kinetic energy per unit volume. -/
theorem ideal_gas_energy_density_from_free_energy (b n : ℝ) (hb : 0 < b) (hn : 0 < n) :
    deriv (fun b ↦ n * (log (n * (√b) ^ 3) - 1)) b = 3 * n / (2 * b) := by
  have hder : HasDerivAt (fun b ↦ n * (log (n * (√b) ^ 3) - 1)) _ b :=
    ((((((hasDerivAt_id' _).sqrt (by positivity)).fun_pow 3).const_mul n).log (by positivity)).sub_const 1).const_mul n
  rw [hder.deriv]
  grind

/-- For et > 0 and et ≠ 1, with the Palmer–Weeks expressions and c0f = −(yf²/(24·et) + c2f + c5f + et·uf)/(1 + et/2), the inner polynomial of the direct correlation function at r = σ, c0f + c2f + c3f + c5f, equals the outer value −yf²/(24·et). -/
theorem direct_correlation_inner_value_matches_outer_at_sigma (et xi yf c2f c5f uf c0f c3f : ℝ) (het : 0 < et) (hne : 2 * (1 - et) ^ 3 ≠ 0)
    (exi : xi = √(12 * et * (2 + et)))
    (eyf : yf = xi * (2 + 4 * et + xi) / (2 * (1 - et) ^ 3)) (ec2f : c2f = yf ^ 2 / 6)
    (ec5f : c5f = et * yf ^ 2 / 60)
    (euf : uf = (-((1 + et - et ^ 2 / 5) * yf ^ 2 - yf * xi)) / (24 * et))
    (ec0f : c0f = (-(yf ^ 2 / (24 * et) + c2f + c5f + et * uf)) / (1 + et / 2))
    (ec3f : c3f = et * (c0f + 2 * uf) / 2) :
    c0f + c2f + c3f + c5f = (-yf ^ 2) / (24 * et) := by
  subst ec3f ec0f euf ec5f ec2f eyf exi
  field_simp
  ring

end IdealGasEnergyDensityAndContinuity
